import Mathlib

/-!
# Steps toward the Landau susceptibility of an electron gas

Independent electrons occupy an isotropic parabolic band in a uniform magnetic field at temperature T > 0. Here hb is ħ, mass is the effective mass m*, chg is the magnitude e of the electron charge, and bb is the field B. The symbol d is the Landau level spacing Δ = ħeB/m*.

The grand potential is a midpoint sum over energy cells of width Δ. Its Euler–Maclaurin remainder has the kernel K(v) = Δ²v²/48 − v⁴/24, where v is the distance to the nearer cell edge.

The symbol y is the chemical potential, measured from the band bottom, divided by k_BT. At fixed temperature the zero-field density is proportional to φ(y) = ∫₀^∞ ln(1 + exp(y − q²)) dq. For y ≫ 1, its two-term Sommerfeld approximation, taken as given, is (2/3)y^(3/2)[1 + π²/(8y²)].
-/

open Real

namespace StepsTowardTheLandauSusceptibilityOf

/-- The degeneracy of a Landau level per unit area and spin, eB/(2πħ), equals the level spacing ħeB/m* times the zero-field transverse density of states m*/(2πħ²). -/
theorem landau_degeneracy_eq_spacing_mul_transverse_density_of_states (hb mass chg bb : ℝ) (hhb : 0 < hb) (hmass : 0 < mass) (hchg : 0 < chg) (hbb : 0 < bb) :
    chg * bb / (2 * π * hb) = hb * chg * bb / mass * mass / (2 * π * hb ^ 2) := by
  field_simp

/-- At the centre of a cell, v = Δ/2, the remainder kernel Δ²v²/48 − v⁴/24 has the value Δ⁴/384. -/
theorem remainder_kernel_at_cell_centre (d : ℝ) (hd : 0 < d) :
    d ^ 2 * (d / 2) ^ 2 / 48 - (d / 2) ^ 4 / 24 = d ^ 4 / 384 := by
  ring

/-- For y > 0, the derivative with respect to y of the two-term Sommerfeld expression (2/3)y^(3/2)[1 + π²/(8y²)] is √y·[1 − π²/(24y²)]. -/
theorem deriv_two_term_sommerfeld_approximation (y : ℝ) (hy : 0 < y) :
    deriv (fun y ↦ 2 / 3 * (√y) ^ 3 * (1 + π ^ 2 / (8 * y ^ 2))) y = √y * (1 - π ^ 2 / (24 * y ^ 2)) := by
  have hder : HasDerivAt (fun y ↦ 2 / 3 * (√y) ^ 3 * (1 + π ^ 2 / (8 * y ^ 2))) _ y :=
    ((((hasDerivAt_id' _).sqrt (by positivity)).fun_pow 3).const_mul (2 / 3)).fun_mul (((hasDerivAt_const _ (π ^ 2)).fun_div (((hasDerivAt_id' _).fun_pow 2).const_mul 8) (by positivity)).const_add 1)
  rw [hder.deriv]
  grind

end StepsTowardTheLandauSusceptibilityOf
